import Mathlib

/-!
# Damped Jacobi smoothing in multigrid for anisotropic heat conduction

Steady heat conduction in a block with constant conductivities kᵢ>0 along d axes and fixed face temperatures is discretized by central differences (spacings Δxᵢ, N intervals per axis, N≥4 even). A Jacobi sweep with damping ω multiplies a sine error mode with angles θᵢ by the gain 1−ωλ, where λ = Σwᵢ(1−cos θᵢ) and the weights wᵢ ∝ kᵢ/Δxᵢ² sum to 1. In multigrid with full coarsening, the sweep must damp the high modes, those with some θᵢ≥π/2.

In the theorems, a and b are the ends of a range of λ, ms is the smallest weight, and es is 1−cos(π/N). For continuous angles, the high modes span λ from ms to 2, giving the optimal damping ω* = 2/(2+ms) and smoothing factor (largest high-mode |gain|) μ* = (2−ms)/(2+ms). On the finite grid, their smallest λ is ms+(1−ms)·es.
-/

open Real

namespace DampedJacobiSmoothingInMultigridFor

/-- With damping ω = 2/(a+b), the gain 1−ωa at the lower end of the range of λ equals (b−a)/(b+a). -/
theorem gain_at_lower_end_for_balanced_damping (a b : ℝ) (ha : 0 < a) (hb : 0 < b) :
    1 - 2 / (a + b) * a = (b - a) / (b + a) := by
  field_simp
  ring

/-- With damping ω = 2/(a+b), the negative of the gain at the upper end of the range of λ, ωb−1, equals (b−a)/(b+a). -/
theorem negated_gain_at_upper_end_for_balanced_damping (a b : ℝ) (ha : 0 < a) (hb : 0 < b) :
    2 / (a + b) * b - 1 = (b - a) / (b + a) := by
  field_simp
  ring

/-- In the isotropic case in d dimensions, where the smallest weight is 1/d, the smoothing factor μ* equals (2d−1)/(2d+1). -/
theorem isotropic_smoothing_factor (d : ℝ) (hd : 0 < d) :
    (2 - 1 / d) / (2 + 1 / d) = (2 * d - 1) / (2 * d + 1) := by
  field_simp

/-- With damping ω* = 2/(2+ms), the gain of the lowest high mode on the finite grid, at λ = ms+(1−ms)·es, equals μ* − ω*·(1−ms)·es. -/
theorem gain_of_lowest_high_mode_on_finite_grid (ms es : ℝ) (hms : 0 < ms) (hes : 0 < es) :
    1 - 2 / (2 + ms) * (ms + (1 - ms) * es) = (2 - ms) / (2 + ms) - 2 / (2 + ms) * (1 - ms) * es := by
  field_simp
  ring

/-- The undamped value ω = 1 exceeds ω* = 2/(2+ms) by the fraction ms/2 of ω*. -/
theorem relative_excess_of_undamped_parameter (ms : ℝ) (hms : 0 < ms) :
    (1 - 2 / (2 + ms)) / (2 / (2 + ms)) = ms / 2 := by
  field_simp
  ring

end DampedJacobiSmoothingInMultigridFor
